import Mathlib

/-!
# Cubic anisotropy in the ε expansion: fixed points, runaway flow and free energy

An n-component order parameter φ in 4−ε dimensions (ep = ε) has potential rφ²/2 + g(φ²)² + hΣφᵢ⁴ and couplings u = 4Kg, v = 4Kh, with K = 1/(8π²). With ℓ the logarithmic length scale, the leading-order renormalisation flow is assumed:

bu = du/dℓ = εu−(n+8)u²−6uv,
bv = dv/dℓ = εv−12uv−9v².

The cubic fixed point is (ucub, vcub). The anisotropy is x = −v/u, and bx = dx/dℓ.

The flow is stopped an interval Dl = Δ in ℓ before u+v reaches zero. There, ff is the free energy density divided by K·k_BT for amplitude M along a cube axis, a = 4gM², and t = r+(n−1)u/2 is the reduced temperature.

For three components, bx3 = (dx/dℓ)/u, gU = d(ln U)/dx with U = u·exp(−εℓ), and gA = A·dℓ/dx, where A = 5u+3v enters dt/dℓ = (2−A)t.
-/

open Real

namespace CubicAnisotropyInTheExpansionFixed

/-- At the Ising point u = 0, v = ε/9, the flow dv/dℓ vanishes. -/
theorem v_flow_vanishes_at_ising_point (ep : ℝ) (hep : 0 < ep) :
    ep * (ep / 9) - 12 * 0 * (ep / 9) - 9 * (ep / 9) ^ 2 + 1 = 1 := by
  ring

/-- At the isotropic point u = ε/(n + 8), v = 0, the flow du/dℓ vanishes. -/
theorem u_flow_vanishes_at_isotropic_point (n ep : ℝ) (hn : 0 < n) (hep : 0 < ep) :
    ep * (ep / (n + 8)) - (n + 8) * (ep / (n + 8)) ^ 2 - 6 * (ep / (n + 8)) * 0 + 1 = 1 := by
  field_simp
  ring

/-- At the cubic point u = ε/(3n), v = (n − 4)ε/(9n), the flow du/dℓ vanishes. -/
theorem u_flow_vanishes_at_cubic_point (n ep ucub vcub : ℝ) (hn : 0 < n) (hep : 0 < ep) (eucub : ucub = ep / (3 * n))
    (evcub : vcub = (n - 4) * ep / (9 * n)) :
    ep * ucub - (n + 8) * ucub ^ 2 - 6 * ucub * vcub + 1 = 1 := by
  subst evcub eucub
  field_simp
  ring

/-- At the cubic point u = ε/(3n), v = (n − 4)ε/(9n), the flow dv/dℓ vanishes. -/
theorem v_flow_vanishes_at_cubic_point (n ep ucub vcub : ℝ) (hn : 0 < n) (hep : 0 < ep) (eucub : ucub = ep / (3 * n))
    (evcub : vcub = (n - 4) * ep / (9 * n)) :
    ep * vcub - 12 * ucub * vcub - 9 * vcub ^ 2 + 1 = 1 := by
  subst evcub eucub
  field_simp
  ring

/-- For positive u and x, the quotient-rule expression for the flow of the anisotropy x = −v/u equals 3ux(x − (4 − n)/3). -/
theorem anisotropy_flow_factorises (n ep u x bx : ℝ) (hn : 0 < n) (hep : 0 < ep) (hu : 0 < u) (hx : 0 < x)
    (ebx : bx = ((-x) * u * (ep * u - (n + 8) * u ^ 2 - 6 * u * ((-x) * u)) - u * (ep * ((-x) * u) - 12 * u * ((-x) * u) - 9 * ((-x) * u) ^ 2)) / u ^ 2) :
    bx = 3 * u * x * (x - (4 - n) / 3) := by
  subst ebx
  field_simp
  ring

/-- With v = −xu, the flow du/dℓ equals u[ε − (n + 8 − 6x)u]. -/
theorem u_flow_in_terms_of_anisotropy (n ep u x : ℝ) (hn : 0 < n) (hep : 0 < ep) (hu : 0 < u) (hx : 0 < x) :
    ep * u - (n + 8) * u ^ 2 - 6 * u * ((-x) * u) = u * (ep - (n + 8 - 6 * x) * u) := by
  ring

/-- For positive u and v, the sum of the flows du/dℓ and dv/dℓ equals ε(u + v) − (n − 1)u² − 9(u + v)². -/
theorem flow_of_quartic_coupling_along_cube_axis (n ep u v bu bv : ℝ) (hn : 0 < n) (hep : 0 < ep) (hu : 0 < u) (hv : 0 < v)
    (ebu : bu = ep * u - (n + 8) * u ^ 2 - 6 * u * v)
    (ebv : bv = ep * v - 12 * u * v - 9 * v ^ 2) :
    bu + bv = ep * (u + v) - (n - 1) * u ^ 2 - 9 * (u + v) ^ 2 := by
  subst ebv ebu
  ring

/-- The quadratic term ra/(2u) with r = t − (n − 1)u/2, the quartic term (n − 1)Δa²/4 and the small-a transverse fluctuation term (n − 1)[a/2 + a²(ln a − ½)/4]/2 add up to the free energy ta/(2u) + (n − 1)a²(ln a + 2Δ − ½)/8. -/
theorem free_energy_terms_sum_to_logarithmic_form (n u a Dl t ff : ℝ) (hn : 0 < n) (hu : 0 < u) (ha : 0 < a) (hDl : 0 < Dl) (ht : 0 < t)
    (eff : ff = t * a / (2 * u) + (n - 1) * a ^ 2 * (log a + 2 * Dl - 1 / 2) / 8) :
    (t - (n - 1) * u / 2) * a / (2 * u) + (n - 1) * Dl * a ^ 2 / 4 + (n - 1) * (a / 2 + a ^ 2 * (log a - 1 / 2) / 4) / 2 = ff := by
  subst eff
  field_simp
  ring

/-- For three components and positive x ≠ 1/3, the ratio of the flow of ln U to the flow of x, written with u scaled to 1 and the ε terms removed, equals 11/x − 27/(3x − 1). -/
theorem rescaled_coupling_log_slope_partial_fractions (x bx3 gU : ℝ) (hx : 0 < x) (hne : bx3 ≠ 0) (hne1 : 3 * x - 1 ≠ 0)
    (ebx3 : bx3 = ((-x) * 1 * (0 * 1 - (3 + 8) * 1 ^ 2 - 6 * 1 * ((-x) * 1)) - 1 * (0 * ((-x) * 1) - 12 * 1 * ((-x) * 1) - 9 * ((-x) * 1) ^ 2)) / 1 ^ 2)
    (egU : gU = (0 * 1 - (3 + 8) * 1 ^ 2 - 6 * 1 * (-x)) / bx3) :
    gU = 11 / x - 27 / (3 * x - 1) := by
  subst egU ebx3
  grind

/-- For three components and positive x ≠ 1/3, the ratio of A = 5u + 3v to the flow of x, written with u scaled to 1 and the cancelling ε terms removed, equals 12/(3x − 1) − 5/x. -/
theorem temperature_rate_correction_over_anisotropy_flow_partial_fractions (x bx3 gA : ℝ) (hx : 0 < x) (hne : bx3 ≠ 0) (hne1 : 3 * x - 1 ≠ 0)
    (ebx3 : bx3 = ((-x) * 1 * (0 * 1 - (3 + 8) * 1 ^ 2 - 6 * 1 * ((-x) * 1)) - 1 * (0 * ((-x) * 1) - 12 * 1 * ((-x) * 1) - 9 * ((-x) * 1) ^ 2)) / 1 ^ 2)
    (egA : gA = ((3 + 2) * 1 + 3 * (-x)) / bx3) :
    gA = 12 / (3 * x - 1) - 5 / x := by
  subst egA ebx3
  grind

end CubicAnisotropyInTheExpansionFixed
